import Mathlib

/-!
# Ligand loss of ZrCl₄ on a hydroxylated silica surface

ZrCl₄ at constant pressure p attaches irreversibly to surface hydroxyls, losing one Cl ligand as HCl. A singly bound Zr loses a second ligand by bridging irreversibly to another hydroxyl. HCl does not react again, and exposure lasts until no hydroxyl is left. The ligand loss is the number of ligands lost per bound Zr.

Attachment has the rate a = g·p per hydroxyl, bridging the rate k₂·m·h per area, where m and h are the densities of singly bound Zr and of hydroxyls, initially 0 and h₀. Lam is k₂·h₀/a. The surface is either split into isolated cells of n hydroxyls or well mixed (mean field). In a cell of two, a pair, bridging after the first attachment has the rate kap = a·Lam/2. In the mean field, q = h₀ − h, and s is defined by k₂·m/a = 1 − exp(−s).
-/

open Real

namespace LigandLossOfZrclOnA

/-- At fixed bridging rate kap, the derivative of the pair's ligand loss with respect to the pressure p is −2·g·kap/(2·g·p + kap)². -/
theorem deriv_pair_ligand_loss_pressure (kap p g : ℝ) (hkap : 0 < kap) (hp : 0 < p) (hg : 0 < g) :
    deriv (fun p ↦ 2 * (g * p + kap) / (2 * g * p + kap)) p = (-2) * g * kap / (2 * g * p + kap) ^ 2 := by
  have hder : HasDerivAt (fun p ↦ 2 * (g * p + kap) / (2 * g * p + kap)) _ p :=
    ((((hasDerivAt_id' _).const_mul g).add_const kap).const_mul 2).fun_div (((hasDerivAt_id' _).const_mul (2 * g)).add_const kap) (by positivity)
  rw [hder.deriv]
  ring

/-- The curve k₂·m/a = 1 − exp(−s), k₂·q/a = 2s − 1 + exp(−s) satisfies the mean-field equation dm/dq = (a − k₂·m)/(a + k₂·m). -/
theorem mean_field_parametric_solution (s : ℝ) (hs : 0 < s) (hne : deriv (fun s ↦ 2 * s - 1 + exp (-s)) s ≠ 0)
    (hne1 : 1 + (1 - exp (-s)) ≠ 0) :
    deriv (fun s ↦ 1 - exp (-s)) s / deriv (fun s ↦ 2 * s - 1 + exp (-s)) s = (1 - (1 - exp (-s))) / (1 + (1 - exp (-s))) := by
  have hder1 : HasDerivAt (fun s ↦ 1 - exp (-s)) _ s :=
    (hasDerivAt_id' _).fun_neg.exp.const_sub 1
  have hder2 : HasDerivAt (fun s ↦ 2 * s - 1 + exp (-s)) _ s :=
    (((hasDerivAt_id' _).const_mul 2).sub_const 1).fun_add (hasDerivAt_id' _).fun_neg.exp
  rw [hder1.deriv, hder2.deriv]
  ring

end LigandLossOfZrclOnA
